import Mathlib

/-!
# Bias of the variance-over-mean gain of a pixel with a quadratic response

A pixel is exposed many times under constant light. The number N of electrons at readout is Poisson distributed with mean m, and the output voltage is g·N·(1 − a·N), where g is the small-signal gain per electron and a > 0 is the dimensionless curvature of a compressive response. The offset and the read-noise variance have been subtracted.

Ms is the mean output divided by g, and Vs is the variance of the output divided by g². Their expressions in m and a enter as premises. Ks = Vs/Ms is the conversion gain, taken as variance over mean, divided by g. Without curvature it would be 1.
-/

open Real

namespace BiasOfTheVarianceOverMean

/-- The variance-over-mean gain, relative to the small-signal gain, equals the first-order expression 1 − a(3m + 1) plus the remainder a²m(m + 2)/(1 − a(m + 1)). -/
theorem relative_gain_eq_first_order_add_remainder (m a Ms Vs Ks : ℝ) (hm : 0 < m) (ha : 0 < a) (hne : Ms ≠ 0) (hne1 : 1 - a * (m + 1) ≠ 0)
    (eMs : Ms = m * (1 - a * (m + 1)))
    (eVs : Vs = m * (1 - 2 * a * (2 * m + 1) + a ^ 2 * (4 * m ^ 2 + 6 * m + 1)))
    (eKs : Ks = Vs / Ms) :
    Ks = 1 - a * (3 * m + 1) + a ^ 2 * m * (m + 2) / (1 - a * (m + 1)) := by
  subst eKs eVs eMs
  field_simp
  ring

/-- The ratio of the first-order fractional drop of the gain, a(3m + 1), to the fractional drop of the mean output, a(m + 1), is 3 − 2/(m + 1). The common factor a is already cancelled. -/
theorem gain_bias_to_mean_error_ratio (m : ℝ) (hm : 0 < m) :
    (3 * m + 1) / (m + 1) = 3 - 2 / (m + 1) := by
  field_simp
  ring

end BiasOfTheVarianceOverMean
